import Mathlib

/-!
# Hysteresis of a single border trap and the ramp rate

A single electron trap in a uniform gate oxide exchanges electrons with a transistor channel. At gate voltage u, measured from the point where capture and emission are equally fast, the capture rate is exp(u/v)/tau and the emission rate is exp(−u/w)/tau. Here v and w are the voltage scales of capture and emission, and tau is the inverse of either rate at u = 0. The gate voltage is ramped up with the trap initially empty, then down with the trap initially filled, both at rate rho = |du/dt|. The hysteresis is the most probable first-capture voltage minus the most probable first-emission voltage, v·log(rho·tau/v) + w·log(rho·tau/w).

Thermal equilibrium at fixed voltage requires 1/v + 1/w = 1/v_T, where v_T is the thermal voltage k_B·T/q divided by the ratio of trap depth to oxide thickness. The sharing number g = v_T/v lies between 0 and 1, and w = v_T/(1 − g).
-/

open Real

namespace HysteresisOfASingleBorderTrap

/-- The ramp rate times the derivative of the hysteresis with respect to the ramp rate equals the sum of the capture and emission voltage scales. -/
theorem hysteresis_slope_in_log_ramp_rate_eq_sum_of_voltage_scales (v w tau rho : ℝ) (hv : 0 < v) (hw : 0 < w) (htau : 0 < tau) (hrho : 0 < rho) :
    rho * deriv (fun rho ↦ v * log (rho * tau / v) + w * log (rho * tau / w)) rho = v + w := by
  have hder : HasDerivAt (fun rho ↦ v * log (rho * tau / v) + w * log (rho * tau / w)) _ rho :=
    (((((hasDerivAt_id' _).mul_const tau).div_const v).log (by positivity)).const_mul v).fun_add (((((hasDerivAt_id' _).mul_const tau).div_const w).log (by positivity)).const_mul w)
  rw [hder.deriv]
  field_simp

/-- The sum of the capture and emission voltage scales in units of v_T, written as 1/(g(1 − g)), differs from 4 by (1 − 2g)²/(g(1 − g)). -/
theorem scale_sum_over_thermal_scale_sub_four_eq (g : ℝ) (hg : 0 < g) (hne : g * (1 - g) ≠ 0) :
    1 / (g * (1 - g)) - 4 = (1 - 2 * g) ^ 2 / (g * (1 - g)) := by
  grind

end HysteresisOfASingleBorderTrap
